import Mathlib

/-!
# Coefficients of the three-term recurrence of the 6j symbol, with application to a spin-5/2 trimer

Angular momenta A, B, C (quantum numbers j2, j3, l2) couple to total l3; j labels A+B and l1 labels B+C. JJ, J2, J3, L1, L2, L3 denote x(x+1) for x = j, j2, j3, l1, l2, l3; nn=j2+j3+j.

With the 6j symbol f(j)={j j2 j3; l1 l2 l3}, √(2j+1)·f(j) is an eigenvector of the tridiagonal matrix (B+C)², with eigenvalue L1. Its diagonal elements Dj and elements t(j)=tfac·E(j) linking j and j−1 are taken as given, where E(j)=g(j2,j3)·g(l2,l3) and g(a,b)²=(j²−(a−b)²)((a+b+1)²−j²). The resulting recurrence is j·E(j+1)·f(j+1) + Fj·f(j) + (j+1)·E(j)·f(j−1) = 0.

For an Fe³⁺ trimer, j2=j3=l2=5/2, sig=35/4 is each spin's square, St=l3 is the total spin, and Dt is Dj. Fiso is Fj at St=5/2; cmid is Fiso/JJ at l1=2. The exchange constants ka, kb, kc multiply S₁·S₂, S₂·S₃, S₁·S₃ in the Hamiltonian; us=ka−kc, vs=kb−kc.
-/

open Real

namespace CoefficientsOfTheThreeTermRecurrence

/-- The product (nn − 2·j2)(nn − 2·j3)(nn + 1)(nn − 2j + 1), the numerator of the squared 6j symbol {j2 j3 j; 1 j−1 j3}, equals g(j2,j3)². -/
theorem unit_argument_numerator_eq_g_squared (j j2 j3 nn : ℝ) (hj : 0 < j) (hj2 : 0 < j2) (hj3 : 0 < j3) (enn : nn = j2 + j3 + j) :
    (nn - 2 * j2) * (nn - 2 * j3) * (nn + 1) * (nn - 2 * j + 1) = (j ^ 2 - (j2 - j3) ^ 2) * ((j2 + j3 + 1) ^ 2 - j ^ 2) := by
  subst enn
  ring

/-- The ratio t(j+1)/E(j+1) = 1/(2(j+1)√(4(j+1)² − 1)), multiplied by 2·JJ·√((2j+1)(2j+3)), equals j, the factor in front of E(j+1)·f(j+1) in the recurrence. -/
theorem upper_neighbour_factor_eq_j (j JJ : ℝ) (hj : 0 < j) (hne : 2 * (j + 1) * √(4 * (j + 1) ^ 2 - 1) ≠ 0)
    (eJJ : JJ = j * (j + 1)) :
    2 * JJ * √((2 * j + 1) * (2 * j + 3)) * (1 / (2 * (j + 1) * √(4 * (j + 1) ^ 2 - 1))) = j := by
  subst eJJ
  grind

/-- The ratio tfac = t(j)/E(j) = 1/(2j√(4j² − 1)), with nonzero denominator, multiplied by 2·JJ·√(4j² − 1), equals j + 1, the factor in front of E(j)·f(j−1) in the recurrence. -/
theorem lower_neighbour_factor_eq_j_add_one (j JJ tfac : ℝ) (hj : 0 < j) (hne : 2 * j * √(4 * j ^ 2 - 1) ≠ 0)
    (eJJ : JJ = j * (j + 1)) (etfac : tfac = 1 / (2 * j * √(4 * j ^ 2 - 1))) :
    2 * JJ * √(4 * j ^ 2 - 1) * tfac = j + 1 := by
  subst etfac eJJ
  grind

/-- For positive quantum numbers, the diagonal element Dj minus the eigenvalue L1, multiplied by 2·JJ·(2j+1), equals the middle coefficient Fj of the recurrence. -/
theorem scaled_diagonal_eq_middle_coefficient (j j2 j3 l1 l2 l3 J2 J3 JJ L2 L3 Dj L1 Fj : ℝ) (hj : 0 < j) (hj2 : 0 < j2) (hj3 : 0 < j3)
    (hl1 : 0 < l1) (hl2 : 0 < l2) (hl3 : 0 < l3) (eJ2 : J2 = j2 * (j2 + 1))
    (eJ3 : J3 = j3 * (j3 + 1)) (eJJ : JJ = j * (j + 1)) (eL2 : L2 = l2 * (l2 + 1))
    (eL3 : L3 = l3 * (l3 + 1))
    (eDj : Dj = J3 + L2 + (JJ + J3 - J2) * (L3 - JJ - L2) / (2 * JJ))
    (eL1 : L1 = l1 * (l1 + 1))
    (eFj : Fj = (2 * j + 1) * (JJ * ((-JJ) + J2 + J3 - 2 * L1) + L2 * (JJ + J2 - J3) + L3 * (JJ - J2 + J3))) :
    2 * JJ * (2 * j + 1) * (Dj - L1) = Fj := by
  subst eFj eL1 eDj eL3 eL2 eJJ eJ3 eJ2
  field_simp
  ring

/-- For three spins 5/2 with total spin 5/2, the middle coefficient of the recurrence reduces to (2j+1)·JJ·(35 − JJ − 2·L1). -/
theorem middle_coefficient_for_total_spin_five_halves (j l1 Fiso JJ L1 : ℝ) (hj : 0 < j) (hl1 : 0 < l1)
    (eFiso : Fiso = (2 * j + 1) * (j * (j + 1) * ((-(j * (j + 1))) + 5 / 2 * (5 / 2 + 1) + 5 / 2 * (5 / 2 + 1) - 2 * (l1 * (l1 + 1))) + 5 / 2 * (5 / 2 + 1) * (j * (j + 1) + 5 / 2 * (5 / 2 + 1) - 5 / 2 * (5 / 2 + 1)) + 5 / 2 * (5 / 2 + 1) * (j * (j + 1) - 5 / 2 * (5 / 2 + 1) + 5 / 2 * (5 / 2 + 1))))
    (eJJ : JJ = j * (j + 1)) (eL1 : L1 = l1 * (l1 + 1)) :
    Fiso = (2 * j + 1) * JJ * (35 - JJ - 2 * L1) := by
  subst eL1 eJJ eFiso
  ring

/-- For three spins 5/2 with total spin 5/2, pair spin l1 = 2 and j > 0, the middle coefficient divided by JJ equals (2j+1)(23 − JJ). -/
theorem reduced_middle_coefficient_for_pair_spin_two (j JJ cmid : ℝ) (hj : 0 < j) (eJJ : JJ = j * (j + 1))
    (ecmid : cmid = (2 * j + 1) * (23 - JJ)) :
    (2 * j + 1) * (j * (j + 1) * ((-(j * (j + 1))) + 5 / 2 * (5 / 2 + 1) + 5 / 2 * (5 / 2 + 1) - 2 * (2 * (2 + 1))) + 5 / 2 * (5 / 2 + 1) * (j * (j + 1) + 5 / 2 * (5 / 2 + 1) - 5 / 2 * (5 / 2 + 1)) + 5 / 2 * (5 / 2 + 1) * (j * (j + 1) - 5 / 2 * (5 / 2 + 1) + 5 / 2 * (5 / 2 + 1))) / JJ = cmid := by
  subst ecmid eJJ
  field_simp
  ring

/-- For three spins 5/2 with total spin St and j > 0, the diagonal element of (B+C)² reduces to (3·sig + St(St+1) − JJ)/2. -/
theorem trimer_diagonal_element (j St JJ sig Dt : ℝ) (hj : 0 < j) (hSt : 0 < St) (eJJ : JJ = j * (j + 1))
    (esig : sig = 35 / 4) (eDt : Dt = (3 * sig + St * (St + 1) - JJ) / 2) :
    5 / 2 * (5 / 2 + 1) + 5 / 2 * (5 / 2 + 1) + (j * (j + 1) + 5 / 2 * (5 / 2 + 1) - 5 / 2 * (5 / 2 + 1)) * (St * (St + 1) - j * (j + 1) - 5 / 2 * (5 / 2 + 1)) / (2 * (j * (j + 1))) = Dt := by
  subst eDt esig eJJ
  field_simp
  ring

/-- The expression us² − us·vs + vs², which stands under the square root in the splitting of the trimer's two doublets of total spin 1/2, equals (us − vs/2)² + 3·vs²/4. -/
theorem doublet_splitting_radicand_eq_sum_of_squares (ka kb kc us vs : ℝ) (eus : us = ka - kc) (evs : vs = kb - kc) :
    us ^ 2 - us * vs + vs ^ 2 = (us - vs / 2) ^ 2 + 3 * vs ^ 2 / 4 := by
  subst evs eus
  ring

end CoefficientsOfTheThreeTermRecurrence
